import Mathlib

/-!
# Dissolved hydrogen and bubble thresholds in electroless metal growth

A flat metal film of molar volume Vv thickens at constant rate vv, releasing hh dissolved H₂ molecules per metal atom, so the hydrogen flux is hh·vv/Vv. Hydrogen obeys Fick's law with diffusion coefficient Dd; x is the distance from the surface. The concentration vanishes at x = d, the diffusion layer's thickness. Relative to the surface, the liquid rests or, in one variant, moves at velocity −vv. Another variant replaces the layer by a flow with normal velocity −w·x².

The gas–liquid tension is gg, and dp is a bubble's gas pressure minus the liquid pressure. Forming a bubble of radius r takes the work 4π·gg·r² − 4π·dp·r³/3. A gas pocket in a cavity of mouth radius aa has a spherical-cap meniscus of height z, pinned at the rim, with excess pressure 4·gg·z/(aa² + z²). All quantities are positive.
-/

open Real

namespace DissolvedHydrogenAndBubbleThresholdsIn

/-- For the linear concentration profile hh·vv·(d − x)/(Vv·Dd), the diffusive flux at every x > 0 equals the hydrogen flux hh·vv/Vv released by the growing film. -/
theorem linear_profile_carries_hydrogen_flux (x d Dd vv hh Vv : ℝ) (hx : 0 < x) (hd : 0 < d) (hDd : 0 < Dd) (hvv : 0 < vv)
    (hhh : 0 < hh) (hVv : 0 < Vv) :
    (-Dd) * deriv (fun x ↦ hh * vv * (d - x) / (Vv * Dd)) x = hh * vv / Vv := by
  have hder : HasDerivAt (fun x ↦ hh * vv * (d - x) / (Vv * Dd)) _ x :=
    (((hasDerivAt_id' _).const_sub d).const_mul (hh * vv)).div_const (Vv * Dd)
  rw [hder.deriv]
  field_simp

/-- At the critical radius 2·gg/dp, the work of forming a free spherical bubble equals 16π·gg³/(3·dp²). -/
theorem bubble_formation_work_at_critical_radius (gg dp : ℝ) (hgg : 0 < gg) (hdp : 0 < dp) :
    4 * π * gg * (2 * gg / dp) ^ 2 - 4 * π * dp * (2 * gg / dp) ^ 3 / 3 = 16 * π * gg ^ 3 / (3 * dp ^ 2) := by
  field_simp
  ring

/-- The excess pressure 2·gg/aa of a hemispherical meniscus minus that of a cap of height z on the same cavity mouth equals 2·gg·(aa − z)²/(aa·(aa² + z²)). -/
theorem hemisphere_minus_cap_excess_pressure (gg aa z : ℝ) (hgg : 0 < gg) (haa : 0 < aa) (hz : 0 < z) :
    2 * gg / aa - 4 * gg * z / (aa ^ 2 + z ^ 2) = 2 * gg * (aa - z) ^ 2 / (aa * (aa ^ 2 + z ^ 2)) := by
  field_simp
  ring

/-- When the excess pressure is 2·gg/aa, that of a hemispherical meniscus on the cavity mouth, the work of forming a free bubble of critical radius equals 4π·gg·aa²/3. -/
theorem critical_bubble_work_at_hemisphere_pressure (gg aa : ℝ) (hgg : 0 < gg) (haa : 0 < aa) :
    16 * π * gg ^ 3 / (3 * (2 * gg / aa) ^ 2) = 4 * π * gg * aa ^ 2 / 3 := by
  field_simp
  ring

/-- With the liquid moving at velocity −vv relative to the surface, the convective and diffusive fluxes of the concentration profile (hh/Vv)·(exp(vv·(d − x)/Dd) − 1) add up to hh·vv/Vv at every x > 0. -/
theorem exponential_profile_carries_hydrogen_flux_with_advancing_surface (x d Dd vv hh Vv : ℝ) (hx : 0 < x) (hd : 0 < d) (hDd : 0 < Dd) (hvv : 0 < vv)
    (hhh : 0 < hh) (hVv : 0 < Vv) :
    (-vv) * (hh / Vv) * (exp (vv * (d - x) / Dd) - 1) - Dd * deriv (fun x ↦ hh / Vv * (exp (vv * (d - x) / Dd) - 1)) x = hh * vv / Vv := by
  have hder : HasDerivAt (fun x ↦ hh / Vv * (exp (vv * (d - x) / Dd) - 1)) _ x :=
    (((((hasDerivAt_id' _).const_sub d).const_mul vv).div_const Dd).exp.sub_const 1).const_mul (hh / Vv)
  rw [hder.deriv]
  field_simp
  ring

/-- The function g(x) = exp(−w·x³/(3·Dd)) satisfies Dd·dg/dx = −w·x²·g for x > 0. This is the steady convection–diffusion equation for the concentration gradient in a flow with normal velocity −w·x². -/
theorem gradient_shape_satisfies_steady_balance_in_flow_toward_surface (x Dd w : ℝ) (hx : 0 < x) (hDd : 0 < Dd) (hw : 0 < w) :
    Dd * deriv (fun x ↦ exp ((-w) * x ^ 3 / (3 * Dd))) x = (-w) * x ^ 2 * exp ((-w) * x ^ 3 / (3 * Dd)) := by
  have hder : HasDerivAt (fun x ↦ exp ((-w) * x ^ 3 / (3 * Dd))) _ x :=
    ((((hasDerivAt_id' _).fun_pow 3).const_mul (-w)).div_const (3 * Dd)).exp
  rw [hder.deriv]
  field_simp
  ring

end DissolvedHydrogenAndBubbleThresholdsIn
